import Mathlib

/-!
# Repulsion integrals and spring energy in a π-electron model of cyclobutadiene

Cyclobutadiene is modelled by four π electrons on a four-site ring with zero differential overlap. The electron repulsion is u0 on one site, u1 between neighbours and u2 across a diagonal. The π orbitals are two frontier orbitals and two outer ones (lowest and highest). Js is the Coulomb integral between any two orbitals, Ks the exchange integral between the frontier orbitals, and Ls that between a frontier and an outer orbital. The relations u0 = Js + 2Ls + Ks, u1 = Js − Ks and u2 = Js − 2Ls + Ks are taken as premises.

A rectangular distortion shortens two opposite bonds of the square by z and lengthens the others by z. The hopping parameters change by ±aa·z, giving the frontier orbital gap Δ = 4·aa·z. The σ frame is four springs of constant kk. Js, Ks, Ls, z, aa and kk are assumed positive.
-/

open Real

namespace RepulsionIntegralsAndSpringEnergyIn

/-- Given the premises for the three site repulsions, the Coulomb integral Js equals (u0 + 2·u1 + u2)/4. -/
theorem coulomb_integral_from_site_repulsions (Ks Ls Js u0 u1 u2 : ℝ) (hKs : 0 < Ks) (hLs : 0 < Ls) (hJs : 0 < Js)
    (eu0 : u0 = Js + 2 * Ls + Ks) (eu1 : u1 = Js - Ks) (eu2 : u2 = Js - 2 * Ls + Ks) :
    (u0 + 2 * u1 + u2) / 4 = Js := by
  subst eu2 eu1 eu0
  ring

/-- Given the premises for the three site repulsions, the exchange integral Ks between the frontier orbitals equals (u0 − 2·u1 + u2)/4. -/
theorem frontier_exchange_from_site_repulsions (Ks Ls Js u0 u1 u2 : ℝ) (hKs : 0 < Ks) (hLs : 0 < Ls) (hJs : 0 < Js)
    (eu0 : u0 = Js + 2 * Ls + Ks) (eu1 : u1 = Js - Ks) (eu2 : u2 = Js - 2 * Ls + Ks) :
    (u0 - 2 * u1 + u2) / 4 = Ks := by
  subst eu2 eu1 eu0
  ring

/-- Given the premises for u0 and u2, the exchange integral Ls between a frontier and an outer orbital is a quarter of the difference between the on-site and diagonal repulsions. -/
theorem frontier_outer_exchange_from_site_repulsions (Ks Ls Js u0 u2 : ℝ) (hKs : 0 < Ks) (hLs : 0 < Ls) (hJs : 0 < Js)
    (eu0 : u0 = Js + 2 * Ls + Ks) (eu2 : u2 = Js - 2 * Ls + Ks) :
    (u0 - u2) / 4 = Ls := by
  subst eu2 eu0
  ring

/-- With the frontier orbital gap Δ = 4·aa·z and the energy B₀ = 2·aa²/kk, the quantity Δ²/(4B₀) equals the spring energy 2·kk·z² of the σ frame. -/
theorem spring_energy_in_terms_of_frontier_gap (z aa kk : ℝ) (hz : 0 < z) (haa : 0 < aa) (hkk : 0 < kk) :
    (4 * aa * z) ^ 2 / (4 * (2 * aa ^ 2 / kk)) = 2 * kk * z ^ 2 := by
  field_simp
  ring

/-- Given the premises for u1 and u2, the difference Ls − Ks of the exchange integrals is half the difference between the neighbour and diagonal repulsions. -/
theorem exchange_difference_from_site_repulsions (Ks Ls Js u1 u2 : ℝ) (hKs : 0 < Ks) (hLs : 0 < Ls) (hJs : 0 < Js) (eu1 : u1 = Js - Ks)
    (eu2 : u2 = Js - 2 * Ls + Ks) :
    Ls - Ks = (u1 - u2) / 2 := by
  subst eu2 eu1
  ring

end RepulsionIntegralsAndSpringEnergyIn
